import Mathlib

/-!
# Groove pressure and stiffness of a gas bearing for thin wafers

A thin silicon wafer floats between two identical heads. In each, gas passes through a capillary into a groove and leaves through the film over flat lands to ambient pressure. Flow is viscous without slip, and wafer motion is quasi-static. Gas density is uniform, except for qq, where the gas is ideal and isothermal. The capillary pressure drop is linear in flow, except for ee.

Supply and groove pressures are gauge pressures. hh is the gap, and hr the gap at which capillary and film have equal flow resistance. bh is groove pressure over supply pressure at gap hh; br is this ratio for the centred wafer, and r = (1 − br)/br. qq is groove pressure over absolute ambient pressure. ee is the share of the feed pressure drop that is quadratic in flow, and cc is one minus the ratio of groove to supply pressure.
-/

open Real

namespace GroovePressureAndStiffnessOfA

/-- At fixed hr, the ratio of groove to supply pressure falls with increasing gap at the rate 3·bh·(1 − bh)/hh. -/
theorem neg_deriv_groove_pressure_ratio_wrt_gap (hh hr bh : ℝ) (hhh : 0 < hh) (hhr : 0 < hr) (ebh : bh = 1 / (1 + (hh / hr) ^ 3)) :
    -deriv (fun hh ↦ 1 / (1 + (hh / hr) ^ 3)) hh = 3 * bh * (1 - bh) / hh := by
  subst ebh
  have hder : HasDerivAt (fun hh ↦ 1 / (1 + (hh / hr) ^ 3)) _ hh :=
    (hasDerivAt_const _ 1).fun_div ((((hasDerivAt_id' _).div_const hr).fun_pow 3).const_add 1) (by positivity)
  rw [hder.deriv]
  grind

/-- When the wafer is displaced by the full centred gap, the difference between the groove pressures of the two heads, divided by the supply pressure, is 8(1 − br)/(8 − 7·br). -/
theorem groove_pressure_difference_at_contact (r br : ℝ) (hr : 0 < r) (hne : 1 + r * (1 - 1) ^ 3 ≠ 0) (hne1 : 8 - 7 * br ≠ 0)
    (ebr : br = 1 / (1 + r)) :
    1 / (1 + r * (1 - 1) ^ 3) - 1 / (1 + r * (1 + 1) ^ 3) = 8 * (1 - br) / (8 - 7 * br) := by
  subst ebr
  grind

/-- For a squared absolute pressure that falls linearly across a land, the mean gauge pressure over the land, divided by the ambient pressure, is qq(3 + 2·qq)/(3(2 + qq)). -/
theorem mean_land_gauge_pressure_of_compressible_flow (qq : ℝ) (hqq : 0 < qq) (hne : 3 * ((1 + qq) ^ 2 - 1) ≠ 0) :
    2 * ((1 + qq) ^ 3 - 1) / (3 * ((1 + qq) ^ 2 - 1)) - 1 = qq * (3 + 2 * qq) / (3 * (2 + qq)) := by
  grind

/-- At cc = 1/(1 + √(1 + ee)), the stiffness of one face, in units of effective area times supply pressure divided by gap, is 3(1 + ee)/(1 + √(1 + ee))². -/
theorem stiffness_with_quadratic_feed_drop_at_given_pressure_ratio (ee cc : ℝ) (hee : 0 < ee) (ecc : cc = 1 / (1 + √(1 + ee))) :
    3 * (1 + ee) * cc * (1 - cc) / (1 + ee * cc) = 3 * (1 + ee) / (1 + √(1 + ee)) ^ 2 := by
  subst ecc
  grind

end GroovePressureAndStiffnessOfA
